import Mathlib

/-!
# Critical ultrasonic attenuation: background offset and sensitivity of the bulk-viscosity exponent

At the critical point of a binary mixture, the sound attenuation divided by frequency squared is modelled as y = S(f/f₁)^(−1−x) + B. Here S is the critical amplitude, B the background, and x = α/(zν), with α, ν, z the specific-heat, correlation-length and dynamic exponents. Readings y₁, y₂, y₃ at frequencies rising from f₁ by a common ratio give B = (y₁y₃ − y₂²)/(y₁ − 2y₂ + y₃). In the first theorem, p1, p2, p3 are these readings and q is an offset common to all three.

For a pure fluid at critical density, assuming dynamic scaling of the isochoric specific heat with the same exponents, the low-frequency bulk viscosity varies as t^(−(zν−α)), with t the reduced temperature and zν − α = α(1/x − 1). In the second theorem, q is the ratio x and al is α.
-/

open Real

namespace CriticalUltrasonicAttenuationBackgroundOffsetAnd

/-- Adding the same positive offset q to three positive readings with p1 − 2·p2 + p3 ≠ 0 raises the inferred background (p1·p3 − p2²)/(p1 − 2·p2 + p3) by exactly q. -/
theorem common_offset_shifts_background_by_offset (q p1 p2 p3 : ℝ) (hq : 0 < q) (hp1 : 0 < p1) (hp2 : 0 < p2) (hp3 : 0 < p3)
    (hne : p1 - 2 * p2 + p3 ≠ 0) :
    ((p1 + q) * (p3 + q) - (p2 + q) ^ 2) / (p1 - 2 * p2 + p3) = (p1 * p3 - p2 ^ 2) / (p1 - 2 * p2 + p3) + q := by
  grind

/-- For positive α and x, the derivative of the bulk-viscosity exponent α(1/x − 1) with respect to x, at fixed α, is −α/x². -/
theorem deriv_bulk_viscosity_exponent_wrt_exponent_ratio (q al : ℝ) (hq : 0 < q) (hal : 0 < al) :
    deriv (fun q ↦ al * (1 / q - 1)) q = (-al) / q ^ 2 := by
  have hder : HasDerivAt (fun q ↦ al * (1 / q - 1)) _ q :=
    (((hasDerivAt_const _ 1).fun_div (hasDerivAt_id' _) (by positivity)).sub_const 1).const_mul al
  rw [hder.deriv]
  ring

end CriticalUltrasonicAttenuationBackgroundOffsetAnd
